import Mathlib

/-!
# Spin flips of a nucleus coupled to conduction electrons

A nuclear spin in a static magnetic field is coupled weakly, by the Fermi contact interaction, to independent conduction electrons at temperature T. With β = 1/(k_B T) and energies measured from the chemical potential, an electron level of energy ε has the occupation n_F(ε) = 1/(exp(βε) + 1). In a spin flip an electron goes from ε to ε − Δ, giving the energy Δ to the nucleus; y = βε and d = βΔ.

S0 is the nuclear spin quantum number and m0 its magnetic quantum number along the field. The nuclear populations are assumed to obey rate equations. Emission by the nucleus raises m0 by one at the rate re0·[S0(S0 + 1) − m0(m0 + 1)], and absorption lowers it by one at the rate ra·[S0(S0 + 1) − m0(m0 − 1)]. The coefficients re0 and ra are independent of m0.
-/

open Real

namespace SpinFlipsOfANucleusCoupled

/-- For d = βΔ > 0, the probability n_F(ε)[1 − n_F(ε − Δ)] that the level ε is occupied and the level ε − Δ is empty equals the difference of occupations n_F(ε − Δ) − n_F(ε) divided by exp(βΔ) − 1. -/
theorem fermi_occupied_times_empty_eq_occupation_difference (y d : ℝ) (hd : 0 < d) (hne : exp d - 1 ≠ 0) :
    (1 - 1 / (exp (y - d) + 1)) / (exp y + 1) = (1 / (exp (y - d) + 1) - 1 / (exp y + 1)) / (exp d - 1) := by
  simp only [Real.exp_add, Real.exp_sub, Real.exp_neg]
  field_simp
  ring

/-- For positive ra, re0, S0 and m0, the rate of raising m0 by emission minus the rate of lowering it by absorption equals (re0 − ra)·[S0(S0 + 1) − m0²] − (re0 + ra)·m0. -/
theorem raising_rate_minus_lowering_rate (ra re0 S0 m0 : ℝ) (hra : 0 < ra) (hre0 : 0 < re0) (hS0 : 0 < S0) (hm0 : 0 < m0) :
    re0 * (S0 * (S0 + 1) - m0 * (m0 + 1)) - ra * (S0 * (S0 + 1) - m0 * (m0 - 1)) = (re0 - ra) * (S0 * (S0 + 1) - m0 ^ 2) - (re0 + ra) * m0 := by
  ring

end SpinFlipsOfANucleusCoupled
